import Mathlib

/-!
# Bending of a round pillar by an unevenly thick film under stress

A solid round pillar of radius a, made of an isotropic elastic material with Young's modulus Y and Poisson ratio n, carries a thin film on its side. The film thickness is a constant plus u1·cos ph, where ph is the angle around the pillar, measured from the +x direction. The film is under axial tensile stress s and circumferential tensile stress g. Its forces act at radius a, its own stiffness is neglected, and strains are small.

x and y are Cartesian coordinates in the cross-section, with origin on the axis. The uneven part of the film thickness, u1·cos ph, is assigned these stresses in the pillar: σxx = −g·u1·x/a², σyy = −3·g·u1·x/a², σxy = g·u1·y/a², and the axial stress −4·s·u1·x/a².
-/

open Real

namespace BendingOfARoundPillarBy

/-- The stresses σxx and σxy satisfy the equilibrium equation for the x direction: ∂σxx/∂x + ∂σxy/∂y = 0. -/
theorem stress_equilibrium_in_x_direction (g u1 a x y : ℝ) (hg : 0 < g) (hu1 : 0 < u1) (ha : 0 < a) :
    deriv (fun x ↦ (-g) * u1 * x / a ^ 2) x + deriv (fun y ↦ g * u1 * y / a ^ 2) y = 0 := by
  have hder1 : HasDerivAt (fun x ↦ (-g) * u1 * x / a ^ 2) _ x :=
    ((hasDerivAt_id' _).const_mul ((-g) * u1)).div_const (a ^ 2)
  have hder2 : HasDerivAt (fun y ↦ g * u1 * y / a ^ 2) _ y :=
    ((hasDerivAt_id' _).const_mul (g * u1)).div_const (a ^ 2)
  rw [hder1.deriv, hder2.deriv]
  ring

/-- At the pillar surface, the x component of the traction from σxx and σxy equals the x component of the force per area exerted by the circumferential stress in the uneven part of the film. -/
theorem surface_traction_x_eq_film_force (g u1 a ph : ℝ) (hg : 0 < g) (hu1 : 0 < u1) (ha : 0 < a) :
    (-g) * u1 * cos ph / a * cos ph + g * u1 * sin ph / a * sin ph = deriv (fun ph ↦ (-g) * u1 * cos ph * sin ph) ph / a := by
  have hder : HasDerivAt (fun ph ↦ (-g) * u1 * cos ph * sin ph) _ ph :=
    ((hasDerivAt_id' _).cos.const_mul ((-g) * u1)).fun_mul (hasDerivAt_id' _).sin
  rw [hder.deriv]
  ring

/-- At the pillar surface, the y component of the traction from σxy and σyy equals the y component of the force per area exerted by the circumferential stress in the uneven part of the film. -/
theorem surface_traction_y_eq_film_force (g u1 a ph : ℝ) (hg : 0 < g) (hu1 : 0 < u1) (ha : 0 < a) :
    g * u1 * sin ph / a * cos ph - 3 * g * u1 * cos ph / a * sin ph = deriv (fun ph ↦ g * u1 * cos ph * cos ph) ph / a := by
  have hder : HasDerivAt (fun ph ↦ g * u1 * cos ph * cos ph) _ ph :=
    ((hasDerivAt_id' _).cos.const_mul (g * u1)).fun_mul (hasDerivAt_id' _).cos
  rw [hder.deriv]
  ring

/-- The axial strain that Hooke's law assigns to the axial stress together with σxx and σyy equals −4·u1·(s − n·g)·x/(Y·a²). -/
theorem axial_strain_from_hooke_law (s g u1 a Y n x : ℝ) (hs : 0 < s) (hg : 0 < g) (hu1 : 0 < u1) (ha : 0 < a) (hY : 0 < Y)
    (hn : 0 < n) :
    ((-4) * s * u1 * x / a ^ 2 - n * ((-g) * u1 * x / a ^ 2 - 3 * g * u1 * x / a ^ 2)) / Y = (-4) * u1 * (s - n * g) * x / (Y * a ^ 2) := by
  ring

end BendingOfARoundPillarBy
